import Mathlib

/-!
# Mixing the two lowest oscillator densities: filled node, phase gradient and barrier height

One electron moves on a line in the harmonic potential x²/2, with lengths in units of √(ħ/mω) and energies in ħω (mass m, frequency ω); x is its position. The lowest orbitals are ψ₀ = π^(−1/4)·exp(−x²/2) and ψ₁ = √2·x·ψ₀. Their densities are mixed as ρ = (1−w)ψ₁² + wψ₀², where w is the weight of the ground-state density, physically 0 < w < 1. Mixing fills the node of ψ₁ over a half-width of order a, the length defined by a² = w/(2(1−w)).

The following are taken as given. The complex state √(1−w)·ψ₁ + i√w·ψ₀ has density ρ and a phase S with tan S = a/x. The potential whose ground state is √ρ, with eigenvalue fixed at 3/2, is the oscillator plus a central barrier, and its value at x = 0 is 1 + 1/(2a²).
-/

open Real

namespace MixingTheTwoLowestOscillatorDensities

/-- For w > 0 and w ≠ 1, the factor 2(1−w)x² + w that multiplies ψ₀² in the mixed density equals 2(1−w)(x² + a²), with a² = w/(2(1−w)). -/
theorem mixed_density_prefactor_factorization (x w : ℝ) (hw : 0 < w) (hne : 2 * (1 - w) ≠ 0) :
    2 * (1 - w) * x ^ 2 + w = 2 * (1 - w) * (x ^ 2 + w / (2 * (1 - w))) := by
  grind

/-- For a > 0 and x ≠ 0, the derivative with respect to x of arctan(a/x), which is the phase of the complex state up to a constant on each side of the origin, equals −a/(x² + a²). -/
theorem phase_gradient_of_complex_state (x a : ℝ) (ha : 0 < a) (hne : x ≠ 0) (hne1 : x ^ 2 + a ^ 2 ≠ 0) :
    deriv (fun x ↦ arctan (a / x)) x = (-a) / (x ^ 2 + a ^ 2) := by
  have hder : HasDerivAt (fun x ↦ arctan (a / x)) _ x :=
    ((hasDerivAt_const _ a).fun_div (hasDerivAt_id' _) hne).arctan
  rw [hder.deriv]
  field_simp
  ring

/-- For w > 0 and w ≠ 1, the barrier height 1 + 1/(2a²), with a² = w/(2(1−w)), equals 1/w. -/
theorem barrier_height_eq_inverse_weight (w : ℝ) (hw : 0 < w) (hne : 2 * (w / (2 * (1 - w))) ≠ 0) (hne1 : 2 * (1 - w) ≠ 0) :
    1 + 1 / (2 * (w / (2 * (1 - w)))) = 1 / w := by
  field_simp
  ring

end MixingTheTwoLowestOscillatorDensities
